import Mathlib

/-!
# Gas flow and plate bending at a wafer bonding front

Two identical elastic wafers bond along a steadily advancing straight edge, squeezing out a Newtonian gas in lubrication flow with Navier slip. hs is the local gap, z the coordinate across it, bs the slip length, etas the viscosity, and Gs minus the pressure gradient along the flow. The gas velocity is u(z) = Gs·(z(hs − z) + bs·hs)/(2·etas).

The bent zone has length L and ends at gap H; es = 6·bs/H, and x is the distance from the edge divided by L. The scaled overpressure is a superposition of steps. A unit load on 0 < x < y deflects a plate of unit stiffness, clamped at 0 and free at 1, by K(x, y), which is Kin for x ≤ y and Kout for x ≥ y. gu is the gap divided by H under uniform overpressure.
-/

open Real

namespace GasFlowAndPlateBendingAt

/-- The gas velocity satisfies the Navier slip condition u = bs·du/dz at the wall z = 0. -/
theorem velocity_satisfies_slip_at_lower_wall (hs bs etas Gs : ℝ) (hhs : 0 < hs) (hbs : 0 < bs) (hetas : 0 < etas) (hGs : 0 < Gs) :
    Gs * (0 * (hs - 0) + bs * hs) / (2 * etas) = bs * deriv (fun z ↦ Gs * (z * (hs - z) + bs * hs) / (2 * etas)) 0 := by
  have hder : HasDerivAt (fun z ↦ Gs * (z * (hs - z) + bs * hs) / (2 * etas)) _ 0 :=
    ((((hasDerivAt_id' _).fun_mul ((hasDerivAt_id' _).const_sub hs)).add_const (bs * hs)).const_mul Gs).div_const (2 * etas)
  rw [hder.deriv]
  ring

/-- The gas velocity satisfies the Navier slip condition u = −bs·du/dz at the wall z = hs. -/
theorem velocity_satisfies_slip_at_upper_wall (hs bs etas Gs : ℝ) (hhs : 0 < hs) (hbs : 0 < bs) (hetas : 0 < etas) (hGs : 0 < Gs) :
    Gs * (hs * (hs - hs) + bs * hs) / (2 * etas) = (-bs) * deriv (fun z ↦ Gs * (z * (hs - z) + bs * hs) / (2 * etas)) hs := by
  have hder : HasDerivAt (fun z ↦ Gs * (z * (hs - z) + bs * hs) / (2 * etas)) _ hs :=
    ((((hasDerivAt_id' _).fun_mul ((hasDerivAt_id' _).const_sub hs)).add_const (bs * hs)).const_mul Gs).div_const (2 * etas)
  rw [hder.deriv]
  ring

/-- The polynomial Kin for the deflection under a step load exceeds the polynomial Kout for the deflection beyond the load by (x − y)⁴/24. -/
theorem step_deflection_branches_differ_by_quartic (x y Kin Kout : ℝ) (hx : 0 < x) (hy : 0 < y)
    (eKin : Kin = x ^ 2 * (6 * y ^ 2 - 4 * y * x + x ^ 2) / 24)
    (eKout : Kout = y ^ 3 * (4 * x - y) / 24) :
    Kin - (x - y) ^ 4 / 24 = Kout := by
  subst eKout eKin
  ring

/-- For a unit step load ending at y, the free-end deflection y³(4 − y)/24 divided by the edge curvature y²/2 equals y(4 − y)/12. -/
theorem step_end_deflection_over_edge_curvature (y : ℝ) (hy : 0 < y) :
    y ^ 3 * (4 * 1 - y) / 24 / (y ^ 2 / 2) = y * (4 - y) / 12 := by
  field_simp
  ring

/-- The deflection under a uniform load divided by its value at the free end, K(x, 1)/K(1, 1), equals the profile gu = x²(6 − 4x + x²)/3. -/
theorem normalized_uniform_load_profile (x gu : ℝ) (hx : 0 < x) (hne : 1 ^ 2 * (6 * 1 ^ 2 - 4 * 1 * 1 + 1 ^ 2) / 24 ≠ 0)
    (egu : gu = x ^ 2 * (6 - 4 * x + x ^ 2) / 3) :
    x ^ 2 * (6 * 1 ^ 2 - 4 * 1 * x + x ^ 2) / 24 / (1 ^ 2 * (6 * 1 ^ 2 - 4 * 1 * 1 + 1 ^ 2) / 24) = gu := by
  subst egu
  ring

/-- The expression arctan(1/√es)/(2√es) divided by 13/(288(1 + es)) equals 144(1 + es)·arctan(1/√es)/(13√es). The two expressions are the upper estimate for the numerator and the lower estimate for the denominator of the scaled edge curvature of the gap; only their quotient is computed here. -/
theorem quotient_of_edge_curvature_estimates (es : ℝ) (hes : 0 < es) :
    arctan (1 / √es) / (2 * √es) / (13 / (288 * (1 + es))) = 144 * (1 + es) * arctan (1 / √es) / (13 * √es) := by
  field_simp
  ring

end GasFlowAndPlateBendingAt
